import Mathlib

/-!
# Product ratio of two exchanging conformers trapped on an oxide surface

A molecule with a monosubstituted cyclohexane ring is adsorbed on an oxide. Its chair conformers A (axial) and B (equatorial) interconvert, and each is trapped irreversibly as its own product. All steps are first order with constant rate constants: ku for A → B, kv for B → A, ka for trapping A, kb for trapping B. There is no other gain or loss, and no product at the start.

Amounts are fractions of the initial total of A and B. fa is the initial fraction of A; IAs and IBs are the integrals of the fractions of A and B over all time; Dsym is the determinant of the rate matrix for A and B. ex = ku + kv, and Ks = ku/kv. For a start at exchange equilibrium, ae and be are the initial fractions of A and B, adot and bdot their initial time derivatives, and rEq is the final product ratio, B to A.
-/

open Real

namespace ProductRatioOfTwoExchangingConformers

/-- The final yields of the two products, ka·IAs and kb·IBs, add up to 1. -/
theorem final_yields_sum_to_one (ku kv ka kb fa Dsym IAs IBs : ℝ) (hku : 0 < ku) (hkv : 0 < kv) (hka : 0 < ka)
    (hkb : 0 < kb) (hfa : 0 < fa) (eDsym : Dsym = ku * kb + ka * kv + ka * kb)
    (eIAs : IAs = (kv + kb * fa) / Dsym) (eIBs : IBs = (ku + ka * (1 - fa)) / Dsym) :
    ka * IAs + kb * IBs = 1 := by
  subst eIBs eIAs eDsym
  field_simp
  ring

/-- With the equilibrium fraction kv/(ku + kv) of A as the initial fraction, the general formula for the final product ratio becomes (ku/kv)·(kb/ka)·(ku + kv + ka)/(ku + kv + kb). -/
theorem product_ratio_for_equilibrated_start (ku kv ka kb : ℝ) (hku : 0 < ku) (hkv : 0 < kv) (hka : 0 < ka) (hkb : 0 < kb) :
    kb * (ku + ka * (1 - kv / (ku + kv))) / (ka * (kv + kb * (kv / (ku + kv)))) = ku / kv * (kb / ka) * (ku + kv + ka) / (ku + kv + kb) := by
  field_simp
  ring

/-- For an equilibrated start, the relative deviation of the final product ratio from the Curtin–Hammett ratio Ks·kb/ka is (ka − kb)/(ex + kb). -/
theorem relative_deviation_from_curtin_hammett_ratio (ka kb ex Ks rEq : ℝ) (hka : 0 < ka) (hkb : 0 < kb) (hex : 0 < ex) (hKs : 0 < Ks)
    (erEq : rEq = Ks * kb / ka * (ex + ka) / (ex + kb)) :
    rEq / (Ks * kb / ka) - 1 = (ka - kb) / (ex + kb) := by
  subst erEq
  field_simp
  ring

/-- For an equilibrated start, the relative deviation of the final product ratio from the conformer equilibrium constant Ks is ex·(kb − ka)/(ka·(ex + kb)). -/
theorem relative_deviation_from_equilibrium_constant (ka kb ex Ks rEq : ℝ) (hka : 0 < ka) (hkb : 0 < kb) (hex : 0 < ex) (hKs : 0 < Ks)
    (erEq : rEq = Ks * kb / ka * (ex + ka) / (ex + kb)) :
    rEq / Ks - 1 = ex * (kb - ka) / (ka * (ex + kb)) := by
  subst erEq
  field_simp
  ring

/-- For an equilibrated start, the derivative of the final product ratio with respect to ex, at fixed Ks, ka and kb, is (Ks·kb/ka)·(kb − ka)/(ex + kb)². -/
theorem deriv_product_ratio_wrt_exchange_rate (ka kb ex Ks : ℝ) (hka : 0 < ka) (hkb : 0 < kb) (hex : 0 < ex) (hKs : 0 < Ks) :
    deriv (fun ex ↦ Ks * kb / ka * (ex + ka) / (ex + kb)) ex = Ks * kb / ka * (kb - ka) / (ex + kb) ^ 2 := by
  have hder : HasDerivAt (fun ex ↦ Ks * kb / ka * (ex + ka) / (ex + kb)) _ ex :=
    (((hasDerivAt_id' _).add_const ka).const_mul (Ks * kb / ka)).fun_div ((hasDerivAt_id' _).add_const kb) (by positivity)
  rw [hder.deriv]
  ring

/-- For an equilibrated start, the initial time derivative of the ratio of B to A, written out by the quotient rule, is (ku/kv)·(ka − kb). -/
theorem initial_drift_of_conformer_ratio (ku kv ka kb ae be adot bdot : ℝ) (hku : 0 < ku) (hkv : 0 < kv) (hka : 0 < ka)
    (hkb : 0 < kb) (eae : ae = kv / (ku + kv)) (ebe : be = ku / (ku + kv))
    (eadot : adot = (-(ku + ka)) * ae + kv * be) (ebdot : bdot = ku * ae - (kv + kb) * be) :
    (bdot * ae - be * adot) / ae ^ 2 = ku / kv * (ka - kb) := by
  subst ebdot eadot ebe eae
  field_simp
  ring

end ProductRatioOfTwoExchangingConformers
